import Mathlib

/-!
# Pressure decay of a virtual leak through a long channel

A virtual leak is a pocket of trapped gas that slowly empties into a vacuum. Here a pore of volume V holds air at uniform pressure P, initially P₀, and empties through one long circular channel. The premises are an isothermal ideal gas, quasi-steady creeping flow, diffuse wall scattering, zero exit pressure, and additive viscous and molecular conductances. The balance is then −V dP/dt = kP² + CP, with constant k for the viscous term and C for the molecular term.

In the theorems, s = Ct/V is the dimensionless time and r = kP₀/C is the ratio of the viscous to the molecular flow term at the initial pressure. Y = P/P₀ is the relative pressure, given by exp(−s)/(1 + r(1 − exp(−s))).
-/

open Real

namespace PressureDecayOfAVirtualLeak

/-- For r > 0 and s > 0, the relative pressure Y satisfies the dimensionless balance dY/ds = −Y − rY². -/
theorem relative_pressure_satisfies_balance (r s Y : ℝ) (hr : 0 < r) (hs : 0 < s) (hne : 1 + r * (1 - exp (-s)) ≠ 0)
    (eY : Y = exp (-s) / (1 + r * (1 - exp (-s)))) :
    deriv (fun s ↦ exp (-s) / (1 + r * (1 - exp (-s)))) s = (-Y) - r * Y ^ 2 := by
  subst eY
  have hder : HasDerivAt (fun s ↦ exp (-s) / (1 + r * (1 - exp (-s)))) _ s :=
    (hasDerivAt_id' _).fun_neg.exp.fun_div ((((hasDerivAt_id' _).fun_neg.exp.const_sub 1).const_mul r).const_add 1) hne
  rw [hder.deriv]
  field_simp

/-- At s = 0 the formula for the relative pressure gives 1, so the pore starts at its initial pressure P₀. -/
theorem relative_pressure_at_time_zero (r : ℝ) (hr : 0 < r) (hne : 1 + r * (1 - exp (-0)) ≠ 0) :
    exp (-0) / (1 + r * (1 - exp (-0))) = 1 := by
  norm_num

/-- At a fixed time s > 0, the derivative of the relative pressure with respect to r, taken at r = 0, is −exp(−s)(1 − exp(−s)). This is the first-order coefficient of the viscous correction to purely molecular decay. -/
theorem deriv_relative_pressure_wrt_r_at_zero (s : ℝ) (hs : 0 < s) (hne : 1 + 0 * (1 - exp (-s)) ≠ 0) :
    deriv (fun r ↦ exp (-s) / (1 + r * (1 - exp (-s)))) 0 = (-exp (-s)) * (1 - exp (-s)) := by
  have hder : HasDerivAt (fun r ↦ exp (-s) / (1 + r * (1 - exp (-s)))) _ 0 :=
    (hasDerivAt_const _ (exp (-s))).fun_div (((hasDerivAt_id' _).mul_const (1 - exp (-s))).const_add 1) (by positivity)
  rw [hder.deriv]
  ring

end PressureDecayOfAVirtualLeak
